import Mathlib

/-!
# Bridging oxygens and tetrahedron energies in calcium silicate glass

A calcium silicate glass contains x moles of CaO and 1 − x moles of SiO₂ per mole of oxide units. Every Si sits in a tetrahedron of four oxygens, and every oxygen is bonded either to two Si (bridging) or to one Si (non-bridging). Counting oxygens and tetrahedron corners then gives 2 − 3x moles of bridging and 2x moles of non-bridging oxygen.

A tetrahedron with n bridging corners is called Qⁿ. In the model used here its energy is (n − 2)²/2 in units of U, the energy cost of the reaction 2Qⁿ → Qⁿ⁻¹ + Qⁿ⁺¹. The symbols a and b are the numbers of bridging corners of two tetrahedra before one bridging corner is transferred from the second to the first; the theorem treats them as positive real numbers.
-/

open Real

namespace BridgingOxygensAndTetrahedronEnergiesIn

/-- Twice the number of bridging oxygens per Si equals four minus the number of non-bridging oxygens per Si, with both numbers written in terms of the CaO fraction x. -/
theorem bridging_corners_per_si_eq_four_sub_nonbridging_per_si (x : ℝ) (hx : 0 < x) (hne : 1 - x ≠ 0) :
    2 * (2 - 3 * x) / (1 - x) = 4 - 2 * x / (1 - x) := by
  field_simp
  ring

/-- When Qᵃ and Qᵇ are replaced by Qᵃ⁺¹ and Qᵇ⁻¹, the model energy changes by −(b − a − 1) in units of U. -/
theorem energy_change_of_bridging_corner_transfer (a b : ℝ) (ha : 0 < a) (hb : 0 < b) :
    ((a - 1) ^ 2 + (b - 3) ^ 2 - (a - 2) ^ 2 - (b - 2) ^ 2) / 2 = -(b - a - 1) := by
  ring

end BridgingOxygensAndTetrahedronEnergiesIn
